import Mathlib

/-!
# Response of the misfit dislocation spacing at a metal–oxide interface

An fcc metal film lies untwisted, cube on cube, on the (001) face of a rock-salt oxide. With lattice parameters aₘ (metal) and aₒ (oxide), the misfit is f = (aₒ − aₘ)/aₘ, here positive, and G = (1 + f)/f is called the gain. The atomic row spacings are b = aₒ/√2 in the oxide and bₘ = b/(1 + f) in the metal. The premise is that a square dislocation network takes up the mismatch, with spacing D = 1/(1/bₘ − 1/b), initially D₀ = b/f.

In the first theorem, w is a parameter that scales bₘ by 1 + p·w and b by 1 + q·w, so p and q are their relative rates of change at w = 0. In the second, w is an equal tensile strain of the film in both in-plane directions, with the oxide unchanged.
-/

open Real

namespace ResponseOfTheMisfitDislocationSpacing

/-- For positive misfit and positive relative rates of change p and q of the metal and oxide row spacings, the derivative of ln D with respect to w at w = 0 is G·p + (1 − G)·q. -/
theorem log_spacing_derivative_eq_gain_weighted_rates (f b p q G : ℝ) (hf : 0 < f) (hb : 0 < b) (hp : 0 < p) (hq : 0 < q)
    (hne : (1 + f) / (b * (1 + p * 0)) - 1 / (b * (1 + q * 0)) ≠ 0)
    (hne1 : b * (1 + p * 0) ≠ 0) (hne2 : b * (1 + q * 0) ≠ 0) (eG : G = (1 + f) / f) :
    deriv (fun w ↦ log (1 / ((1 + f) / (b * (1 + p * w)) - 1 / (b * (1 + q * w))))) 0 = G * p + (1 - G) * q := by
  subst eG
  have hder : HasDerivAt (fun w ↦ log (1 / ((1 + f) / (b * (1 + p * w)) - 1 / (b * (1 + q * w))))) _ 0 :=
    ((hasDerivAt_const _ 1).fun_div (((hasDerivAt_const _ (1 + f)).fun_div ((((hasDerivAt_id' _).const_mul p).const_add 1).const_mul b) (by positivity)).fun_sub ((hasDerivAt_const _ 1).fun_div ((((hasDerivAt_id' _).const_mul q).const_add 1).const_mul b) (by positivity))) (by positivity)).log (by positivity)
  rw [hder.deriv]
  grind

/-- For a tensile strain w ≠ f, the ratio of the initial misfit f > 0 to the strained misfit (1 + f)/(1 + w) − 1, minus one, equals G·w/(1 − w/f). For w < f this is the relative change (D − D₀)/D₀ of the dislocation spacing. -/
theorem relative_spacing_change_under_tensile_strain (f w G : ℝ) (hf : 0 < f) (hw : 0 < w) (hne : (1 + f) / (1 + w) - 1 ≠ 0)
    (hne1 : 1 - w / f ≠ 0) (eG : G = (1 + f) / f) :
    f / ((1 + f) / (1 + w) - 1) - 1 = G * w / (1 - w / f) := by
  subst eG
  grind

end ResponseOfTheMisfitDislocationSpacing
